import Mathlib

/-!
# Shot noise of a single donor: the MacDonald kernel and the Fano factor

Electrons pass one at a time from a source through a donor to a drain. The donor is a site that holds at most one electron: when empty it fills from the source at rate a, and when occupied it empties into the drain at rate b, with fixed rates and no reverse jumps. The Fano factor, the zero-frequency current noise divided by 2eI (e the elementary charge, I the mean current), is then (a² + b²)/(a + b)².

The MacDonald formula obtains the noise at angular frequency w from the variance of the number of electrons counted up to time t. It integrates the time derivative of this variance over t with the weight w·sin(w·t), and exp(−eta·t) is the convergence factor, with decay rate eta.
-/

open Real

namespace ShotNoiseOfASingleDonor

/-- The time derivative of −w·exp(−eta·t)·(eta·sin(w·t) + w·cos(w·t))/(eta² + w²) is the MacDonald weight with its convergence factor, w·sin(w·t)·exp(−eta·t). -/
theorem deriv_antiderivative_of_damped_sine_weight (t w eta : ℝ) (ht : 0 < t) (hw : 0 < w) (heta : 0 < eta) :
    deriv (fun t ↦ (-w) * exp ((-eta) * t) * (eta * sin (w * t) + w * cos (w * t)) / (eta ^ 2 + w ^ 2)) t = w * sin (w * t) * exp ((-eta) * t) := by
  have hder : HasDerivAt (fun t ↦ (-w) * exp ((-eta) * t) * (eta * sin (w * t) + w * cos (w * t)) / (eta ^ 2 + w ^ 2)) _ t :=
    ((((hasDerivAt_id' _).const_mul (-eta)).exp.const_mul (-w)).fun_mul ((((hasDerivAt_id' _).const_mul w).sin.const_mul eta).fun_add (((hasDerivAt_id' _).const_mul w).cos.const_mul w))).div_const (eta ^ 2 + w ^ 2)
  rw [hder.deriv]
  field_simp
  ring

/-- The Fano factor (a² + b²)/(a + b)² equals 1/2 plus the rate-mismatch term (a − b)²/(2(a + b)²). -/
theorem fano_factor_eq_half_add_rate_mismatch (a b : ℝ) (ha : 0 < a) (hb : 0 < b) :
    (a ^ 2 + b ^ 2) / (a + b) ^ 2 = 1 / 2 + (a - b) ^ 2 / (2 * (a + b) ^ 2) := by
  field_simp
  ring

end ShotNoiseOfASingleDonor
